import Mathlib

/-!
# Bending loss of a rectangular beam with a lossy skin

A slender rectangular beam without axial tension flexes; plane sections stay plane and the stress is uniaxial. Its outer dimensions are the thickness h along the bending direction and the width w across it. A lossy skin of depth d lies inside these dimensions, along the four long faces. The storage modulus is E throughout, the skin has loss modulus E₂, and the core is lossless. Then 1/Q = (E₂/E) · S, where S is the second moment of area of the skin divided by that of the whole cross-section, wh³/12, both about the mid-plane.

For 2d < h and 2d < w, S = 1 − (1 − 2d/w)(1 − 2d/h)³. The thin-skin approximation puts the whole top and bottom skin at distance h/2 from the mid-plane and runs the side strips over the full height. To second order in d, S ≈ 2d(3w + h)/(wh) − 12d²(w + h)/(wh²).
-/

open Real

namespace BendingLossOfARectangularBeam

/-- In the thin-skin approximation, the second moment of area of the skin, wdh²/2 + dh³/6, divided by that of the whole cross-section is 2d(3w + h)/(wh). -/
theorem thin_skin_second_moment_ratio (d h w : ℝ) (hd : 0 < d) (hh : 0 < h) (hw : 0 < w) :
    (w * d * h ^ 2 / 2 + d * h ^ 3 / 6) / (w * h ^ 3 / 12) = 2 * d * (3 * w + h) / (w * h) := by
  field_simp
  ring

/-- The derivative of the full expression for S with respect to the skin depth d, taken at d = 0, is 2(3w + h)/(wh). -/
theorem deriv_second_moment_ratio_at_zero_depth (h w : ℝ) (hh : 0 < h) (hw : 0 < w) :
    deriv (fun d ↦ 1 - (1 - 2 * d / w) * (1 - 2 * d / h) ^ 3) 0 = 2 * (3 * w + h) / (w * h) := by
  have hder : HasDerivAt (fun d ↦ 1 - (1 - 2 * d / w) * (1 - 2 * d / h) ^ 3) _ 0 :=
    (((((hasDerivAt_id' _).const_mul 2).div_const w).const_sub 1).fun_mul (((((hasDerivAt_id' _).const_mul 2).div_const h).const_sub 1).fun_pow 3)).const_sub 1
  rw [hder.deriv]
  grind

/-- The magnitude of the d² term of S, divided by the thin-skin value of S, is 6d(w + h)/(h(3w + h)). -/
theorem second_order_term_relative_to_thin_skin (d h w : ℝ) (hd : 0 < d) (hh : 0 < h) (hw : 0 < w) :
    12 * d ^ 2 * (w + h) / (w * h ^ 2) / (2 * d * (3 * w + h) / (w * h)) = 6 * d * (w + h) / (h * (3 * w + h)) := by
  field_simp
  ring

end BendingLossOfARectangularBeam
